import Mathlib

/-!
# Ionic and electronic currents in an oxide layer at open circuit

A flat oxide layer of thickness L conducts oxide ions and electrons at uniform temperature. At open circuit the two electric current densities add up to zero.

si and se are the ionic and electronic conductivities. At a position x, hgrad is the x-derivative of the electrons' electrochemical potential, and g is that of the chemical potential of O₂ per molecule. Ions, electrons and oxygen are in local equilibrium, so the current densities are si·(hgrad + g/4)/e and se·hgrad/e, with e the elementary charge.

For the electron profile, si and the electric field Fs are uniform, and electrons drift and diffuse according to the Einstein relation. vt is the thermal voltage k_B·T/e, s1 and s2 are the electronic conductivities set at x = 0 and x = L, and prof is the electronic conductivity at x.
-/

open Real

namespace IonicAndElectronicCurrentsInAn

/-- The ionic and electronic currents cancel if the gradient of the electrons' electrochemical potential is −1/4 times the ionic share of the conductivity times the gradient of the oxygen chemical potential. -/
theorem net_current_zero_of_electron_gradient (si se g hgrad : ℝ) (hsi : 0 < si) (hse : 0 < se) (hg : 0 < g)
    (ehgrad : hgrad = (-(si / (si + se))) * g / 4) :
    si * (hgrad + g / 4) + se * hgrad = 0 := by
  subst ehgrad
  field_simp
  ring

/-- The exponential profile of the electronic conductivity, with the field Fs = −(vt/L)·ln((si + s2)/(si + s1)), satisfies the drift-diffusion equation for zero net current. -/
theorem electron_profile_satisfies_zero_current_equation (si x L s1 s2 vt Fs prof : ℝ) (hsi : 0 < si) (hx : 0 < x) (hL : 0 < L) (hs1 : 0 < s1)
    (hs2 : 0 < s2) (hvt : 0 < vt) (eFs : Fs = (-(vt / L)) * log ((si + s2) / (si + s1)))
    (eprof : prof = (si + s1) * exp ((-Fs) * x / vt) - si) :
    vt * deriv (fun x ↦ (si + s1) * exp ((-((-(vt / L)) * log ((si + s2) / (si + s1)))) * x / vt) - si) x + (si + prof) * Fs = 0 := by
  subst eprof eFs
  have hder : HasDerivAt (fun x ↦ (si + s1) * exp ((-((-(vt / L)) * log ((si + s2) / (si + s1)))) * x / vt) - si) _ x :=
    ((((hasDerivAt_id' _).const_mul (-((-(vt / L)) * log ((si + s2) / (si + s1))))).div_const vt).exp.const_mul (si + s1)).sub_const si
  rw [hder.deriv]
  field_simp
  ring

/-- At x = 0 the exponential profile gives the electronic conductivity s1. -/
theorem electron_profile_at_left_face (si L s1 s2 vt : ℝ) (hsi : 0 < si) (hL : 0 < L) (hs1 : 0 < s1) (hs2 : 0 < s2)
    (hvt : 0 < vt) :
    (si + s1) * exp ((-((-(vt / L)) * log ((si + s2) / (si + s1)))) * 0 / vt) - si = s1 := by
  norm_num

end IonicAndElectronicCurrentsInAn
